import Mathlib

/-!
# Pairing of wet fins: capillary load and substrate anisotropy factor

Identical fins stand in a regular array with liquid in every gap. Each gap's suction is taken as uniform and equal to 2·gs divided by its tip opening (Young–Laplace law). Here gs = γ cos θ, with surface tension γ and contact angle θ, and ds is the gap between upright fins. In the alternating mode one tip moves by u and its neighbours by −u, leaving openings ds − 2u and ds + 2u. The fin's load is the difference of the two suctions.

The fins stand on an elastic half-space, whose surface response carries an anisotropy factor η, with η² = (2b₁₃ + b₅₅)/(4b₃₃) + ½√(b₁₁/b₃₃). For an isotropic solid with Poisson's ratio nu, the plane-strain compliances multiplied by Young's modulus are b₁₁ = b₃₃ = 1 − nu², b₁₃ = −nu(1 + nu) and b₅₅ = 2(1 + nu).
-/

open Real

namespace PairingOfWetFinsCapillaryLoad

/-- For positive gs and ds, the derivative of the suction difference across a fin with respect to its tip displacement u in the alternating mode is 8·gs/ds² at u = 0. -/
theorem alternating_mode_load_per_displacement (gs ds : ℝ) (hgs : 0 < gs) (hds : 0 < ds) (hne : ds - 2 * 0 ≠ 0) (hne1 : ds + 2 * 0 ≠ 0) :
    deriv (fun u ↦ 2 * gs / (ds - 2 * u) - 2 * gs / (ds + 2 * u)) 0 = 8 * gs / ds ^ 2 := by
  have hder : HasDerivAt (fun u ↦ 2 * gs / (ds - 2 * u) - 2 * gs / (ds + 2 * u)) _ 0 :=
    ((hasDerivAt_const _ (2 * gs)).fun_div (((hasDerivAt_id' _).const_mul 2).const_sub ds) (by positivity)).fun_sub ((hasDerivAt_const _ (2 * gs)).fun_div (((hasDerivAt_id' _).const_mul 2).const_add ds) (by positivity))
  rw [hder.deriv]
  ring

/-- With the isotropic compliances inserted and the square-root term written as ½, the expression for η² equals 1 for any positive Poisson's ratio nu with nu² ≠ 1. -/
theorem isotropic_anisotropy_factor_squared_eq_one (nu : ℝ) (hnu : 0 < nu) (hne : 4 * (1 - nu ^ 2) ≠ 0) :
    ((-2) * nu * (1 + nu) + 2 * (1 + nu)) / (4 * (1 - nu ^ 2)) + 1 / 2 = 1 := by
  grind

end PairingOfWetFinsCapillaryLoad
